import Mathlib

/-!
# Sheet density of a doped-barrier junction: dependence on spacer and doping

A doped barrier transfers electrons across an undoped spacer into a channel, in equilibrium at zero temperature. Barrier and channel share the permittivity e1, the junction has no fixed sheet charge, and the field vanishes below the channel and in the neutral part of the barrier. One subband is occupied, with its energy taken to first order in the density.

nsol is the sheet density of channel electrons (per area), N1 the donor density (per volume) and q1 > 0 the elementary charge. The energy q1·V1 is the height of the donor level above the lowest level of the empty channel when the bands are flat. The length D1 is the spacer thickness plus a length d₀, defined so that the channel Fermi level lies q1²·nsol·d₀/e1 above that lowest level.
-/

open Real

namespace SheetDensityOfADopedBarrier

/-- For the sheet density nsol = √(N1²·D1² + 2·e1·N1·V1/q1) − N1·D1, the derivative with respect to the length D1, with the other parameters fixed, is −N1·nsol/(nsol + N1·D1). -/
theorem deriv_sheet_density_wrt_length (N1 D1 V1 e1 q1 nsol : ℝ) (hN1 : 0 < N1) (hD1 : 0 < D1) (hV1 : 0 < V1) (he1 : 0 < e1)
    (hq1 : 0 < q1) (hne : nsol + N1 * D1 ≠ 0)
    (ensol : nsol = √(N1 ^ 2 * D1 ^ 2 + 2 * e1 * N1 * V1 / q1) - N1 * D1) :
    deriv (fun D1 ↦ √(N1 ^ 2 * D1 ^ 2 + 2 * e1 * N1 * V1 / q1) - N1 * D1) D1 = (-N1) * nsol / (nsol + N1 * D1) := by
  subst ensol
  have hder : HasDerivAt (fun D1 ↦ √(N1 ^ 2 * D1 ^ 2 + 2 * e1 * N1 * V1 / q1) - N1 * D1) _ D1 :=
    (((((hasDerivAt_id' _).fun_pow 2).const_mul (N1 ^ 2)).add_const (2 * e1 * N1 * V1 / q1)).sqrt (by positivity)).fun_sub ((hasDerivAt_id' _).const_mul N1)
  rw [hder.deriv]
  grind

/-- For the same sheet density, the derivative with respect to the donor density N1, with the other parameters fixed, is nsol²/(2·N1·(nsol + N1·D1)). -/
theorem deriv_sheet_density_wrt_donor_density (N1 D1 V1 e1 q1 nsol : ℝ) (hN1 : 0 < N1) (hD1 : 0 < D1) (hV1 : 0 < V1) (he1 : 0 < e1)
    (hq1 : 0 < q1) (hne : 2 * N1 * (nsol + N1 * D1) ≠ 0)
    (ensol : nsol = √(N1 ^ 2 * D1 ^ 2 + 2 * e1 * N1 * V1 / q1) - N1 * D1) :
    deriv (fun N1 ↦ √(N1 ^ 2 * D1 ^ 2 + 2 * e1 * N1 * V1 / q1) - N1 * D1) N1 = nsol ^ 2 / (2 * N1 * (nsol + N1 * D1)) := by
  subst ensol
  have hder : HasDerivAt (fun N1 ↦ √(N1 ^ 2 * D1 ^ 2 + 2 * e1 * N1 * V1 / q1) - N1 * D1) _ N1 :=
    (((((hasDerivAt_id' _).fun_pow 2).mul_const (D1 ^ 2)).fun_add ((((hasDerivAt_id' _).const_mul (2 * e1)).mul_const V1).div_const q1)).sqrt (by positivity)).fun_sub ((hasDerivAt_id' _).mul_const D1)
  rw [hder.deriv]
  grind

end SheetDensityOfADopedBarrier
